import Mathlib

/-!
# Activation superheat and mouth radius of a boiling cavity

A wall cavity under liquid at pressure p holds pure ideal-gas vapour at the saturation pressure for the wall temperature. Its meniscus is a spherical cap pinned to the circular mouth; bubble emission begins at the hemisphere. Gravity and the liquid's specific volume are neglected; latent heat and surface tension are constant.

The mouth radius is rr, the cap height z, its radius of curvature Rcap, the surface tension sg, and the threshold overpressure q = 2·sg/rr. The saturation pressure at temperature Ta is pa·exp(Th·(1/Tb − 1/Ta)), where Tb is the boiling temperature at reference pressure pa, and Th is molar mass times specific latent heat divided by the gas constant. With Tsat the saturation temperature at p, ee = Tsat/Th, x = q/p, and dnl is the threshold superheat (wall temperature minus Tsat) divided by Tsat. Logarithms are natural.
-/

open Real

namespace ActivationSuperheatAndMouthRadiusOf

/-- The radius Rcap = (rr² + z²)/(2z) satisfies (Rcap − z)² + rr² = Rcap², the condition for the sphere of a cap of height z to pass through the rim of the mouth. -/
theorem cap_radius_satisfies_pythagoras (z rr Rcap : ℝ) (hz : 0 < z) (hrr : 0 < rr) (eRcap : Rcap = (rr ^ 2 + z ^ 2) / (2 * z)) :
    (Rcap - z) ^ 2 + rr ^ 2 = Rcap ^ 2 := by
  subst eRcap
  field_simp
  ring

/-- The cap's radius of curvature equals the mouth radius plus (z − rr)²/(2z). -/
theorem cap_radius_eq_mouth_radius_add_square_term (z rr Rcap : ℝ) (hz : 0 < z) (hrr : 0 < rr) (eRcap : Rcap = (rr ^ 2 + z ^ 2) / (2 * z)) :
    Rcap = rr + (z - rr) ^ 2 / (2 * z) := by
  subst eRcap
  field_simp
  ring

/-- At the hemisphere, z = rr, the Young–Laplace pressure of the cap equals 2·sg/rr. -/
theorem laplace_pressure_at_hemisphere (rr sg : ℝ) (hrr : 0 < rr) (hsg : 0 < sg) :
    2 * sg / ((rr ^ 2 + rr ^ 2) / (2 * rr)) = 2 * sg / rr := by
  field_simp
  ring

/-- The derivative of the saturation pressure pa·exp(Th·(1/Tb − 1/Ta)) with respect to the temperature Ta equals Th/Ta² times that pressure. -/
theorem saturation_pressure_satisfies_clausius_clapeyron (Ta Tb Th pa : ℝ) (hTa : 0 < Ta) (hTb : 0 < Tb) (hTh : 0 < Th) (hpa : 0 < pa) :
    deriv (fun Ta ↦ pa * exp (Th * (1 / Tb - 1 / Ta))) Ta = Th * pa * exp (Th * (1 / Tb - 1 / Ta)) / Ta ^ 2 := by
  have hder : HasDerivAt (fun Ta ↦ pa * exp (Th * (1 / Tb - 1 / Ta))) _ Ta :=
    ((((hasDerivAt_const _ 1).fun_div (hasDerivAt_id' _) (by positivity)).const_sub (1 / Tb)).const_mul Th).exp.const_mul pa
  rw [hder.deriv]
  ring

/-- The relative superheat dnl = ee·log(1 + x)/(1 − ee·log(1 + x)) satisfies the activation threshold equation in the form (1 − 1/(1 + dnl))/ee = log(1 + x). -/
theorem closed_form_superheat_satisfies_threshold_equation (x ee dnl : ℝ) (hx : 0 < x) (hee : 0 < ee) (hne : 1 - ee * log (1 + x) ≠ 0)
    (hne1 : 1 + dnl ≠ 0) (ednl : dnl = ee * log (1 + x) / (1 - ee * log (1 + x))) :
    (1 - 1 / (1 + dnl)) / ee = log (1 + x) := by
  subst ednl
  field_simp
  ring

/-- The derivative of the closed-form relative superheat with respect to the pressure ratio x equals ee at x = 0. -/
theorem relative_superheat_slope_at_zero (ee : ℝ) (hee : 0 < ee) (hne : 1 - ee * log (1 + 0) ≠ 0) :
    deriv (fun x ↦ ee * log (1 + x) / (1 - ee * log (1 + x))) 0 = ee := by
  have hder : HasDerivAt (fun x ↦ ee * log (1 + x) / (1 - ee * log (1 + x))) _ 0 :=
    ((((hasDerivAt_id' _).const_add 1).log (by positivity)).const_mul ee).fun_div (((((hasDerivAt_id' _).const_add 1).log (by positivity)).const_mul ee).const_sub 1) (by positivity)
  rw [hder.deriv]
  norm_num

/-- At fixed surface tension, the logarithm of the inferred mouth radius 2·sg/q has derivative −1/q with respect to the threshold overpressure q. -/
theorem deriv_log_radius_wrt_threshold_overpressure (sg q : ℝ) (hsg : 0 < sg) (hq : 0 < q) :
    deriv (fun q ↦ log (2 * sg / q)) q = (-1) / q := by
  have hder : HasDerivAt (fun q ↦ log (2 * sg / q)) _ q :=
    ((hasDerivAt_const _ (2 * sg)).fun_div (hasDerivAt_id' _) (by positivity)).log (by positivity)
  rw [hder.deriv]
  field_simp
  ring

/-- At fixed threshold overpressure, the logarithm of the inferred mouth radius 2·sg/q has derivative 1/sg with respect to the surface tension sg. -/
theorem deriv_log_radius_wrt_surface_tension (sg q : ℝ) (hsg : 0 < sg) (hq : 0 < q) :
    deriv (fun sg ↦ log (2 * sg / q)) sg = 1 / sg := by
  have hder : HasDerivAt (fun sg ↦ log (2 * sg / q)) _ sg :=
    (((hasDerivAt_id' _).const_mul 2).div_const q).log (by positivity)
  rw [hder.deriv]
  field_simp

end ActivationSuperheatAndMouthRadiusOf
